import Mathlib

/-!
# Electrostatic and spring forces in a micromechanical relay

A micromechanical relay has a movable plate, the body, above a fixed gate. Body and gate form a parallel-plate capacitor in vacuum without fringing fields, with equal work functions and no trapped charge. A linear spring pulls the plate back, and a stop limits its travel at the contact.

x is the displacement of the plate from its unstressed position towards the gate, gs the gap between plate and gate at x = 0, As the capacitor area, es the vacuum permittivity, ks the spring stiffness and Vs the gate-to-body voltage. The capacitance is es·As/(gs − x), and the electrostatic force at fixed voltage is the derivative of the co-energy (capacitance times Vs²/2) with respect to x. s is the travel at which the contact closes, divided by gs, minus 1/3.
-/

open Real

namespace ElectrostaticAndSpringForcesInA

/-- The derivative of the capacitance with respect to the displacement, times half the squared voltage, equals es·As·Vs²/(2(gs − x)²). -/
theorem electrostatic_force_from_capacitance_derivative (x gs As es Vs : ℝ) (hx : 0 < x) (hgs : 0 < gs) (hAs : 0 < As) (hes : 0 < es)
    (hVs : 0 < Vs) (hne : gs - x ≠ 0) (hne1 : 2 * (gs - x) ^ 2 ≠ 0) :
    deriv (fun x ↦ es * As / (gs - x)) x * Vs ^ 2 / 2 = es * As * Vs ^ 2 / (2 * (gs - x) ^ 2) := by
  have hder : HasDerivAt (fun x ↦ es * As / (gs - x)) _ x :=
    (hasDerivAt_const _ (es * As)).fun_div ((hasDerivAt_id' _).const_sub gs) hne
  rw [hder.deriv]
  field_simp
  ring

/-- The electrostatic force minus the spring force equals ks/(gs − x)² times the difference between the voltage term es·As·Vs²/(2ks) and the position term x(gs − x)². -/
theorem net_force_factorization (x gs ks As es Vs : ℝ) (hx : 0 < x) (hgs : 0 < gs) (hks : 0 < ks) (hAs : 0 < As)
    (hes : 0 < es) (hVs : 0 < Vs) (hne : 2 * (gs - x) ^ 2 ≠ 0) (hne1 : (gs - x) ^ 2 ≠ 0) :
    es * As * Vs ^ 2 / (2 * (gs - x) ^ 2) - ks * x = ks / (gs - x) ^ 2 * (es * As * Vs ^ 2 / (2 * ks) - x * (gs - x) ^ 2) := by
  grind

/-- The derivative of the position term x(gs − x)² with respect to the displacement is (gs − x)(gs − 3x). -/
theorem deriv_position_term (x gs : ℝ) (hx : 0 < x) (hgs : 0 < gs) :
    deriv (fun x ↦ x * (gs - x) ^ 2) x = (gs - x) * (gs - 3 * x) := by
  have hder : HasDerivAt (fun x ↦ x * (gs - x) ^ 2) _ x :=
    (hasDerivAt_id' _).fun_mul (((hasDerivAt_id' _).const_sub gs).fun_pow 2)
  rw [hder.deriv]
  ring

/-- At a contact travel of 1/3 + s times the gap, the position term divided by the cube of the gap, (1/3 + s)(2/3 − s)², equals 4/27 − s² + s³. -/
theorem scaled_position_term_at_contact_expansion (s : ℝ) (hs : 0 < s) :
    (1 / 3 + s) * (2 / 3 - s) ^ 2 = 4 / 27 - s ^ 2 + s ^ 3 := by
  ring

end ElectrostaticAndSpringForcesInA
